import Mathlib

/-!
# Group size for estimating a between-wafer variance component

A budget of Nt readings is split among Nt/n wafers, each read n times; m is another group size. Sizes are treated as real numbers. Each reading is a common mean plus a wafer effect and a reading error, independent centred normal variables with variances σ_A² and σ_E²; t = σ_A²/σ_E².

The analysis-of-variance estimator of σ_A² is the between-wafer minus the within-wafer mean square, divided by n. Its variance, in units of σ_E⁴, is Vk for a known mean and Vu for an estimated mean. Their expressions as sums of between-wafer and within-wafer contributions are premises. The symbol fn denotes the variance factor f(n) = 2t + nt² + 1/(n − 1).

In the application, the readings are stresses of an isotropic elastic film with bulk modulus Kb and shear modulus Gb, under equal in-plane strains and zero normal stress.
-/

open Real

namespace GroupSizeForEstimatingABetween

/-- With a known mean, the between-wafer and within-wafer contributions to the estimator's variance add up to 2f(n)/Nt, in units of σ_E⁴. -/
theorem known_mean_variance_eq_two_mul_factor_div_budget (t n Nt Vk fn : ℝ) (ht : 0 < t) (hn : 0 < n) (hNt : 0 < Nt) (hne : Nt - Nt / n ≠ 0)
    (hne1 : n - 1 ≠ 0)
    (eVk : Vk = 2 / n ^ 2 * ((1 + n * t) ^ 2 / (Nt / n) + 1 / (Nt - Nt / n)))
    (efn : fn = 2 * t + n * t ^ 2 + 1 / (n - 1)) :
    Vk = 2 * fn / Nt := by
  subst efn eVk
  field_simp
  ring

/-- The variance factor f(n) equals t² + 4t, which does not depend on the group size, plus the term ((n − 1)t − 1)²/(n − 1). -/
theorem variance_factor_completed_square (t n fn : ℝ) (ht : 0 < t) (hn : 0 < n) (hne : n - 1 ≠ 0)
    (efn : fn = 2 * t + n * t ^ 2 + 1 / (n - 1)) :
    fn = t ^ 2 + 4 * t + ((n - 1) * t - 1) ^ 2 / (n - 1) := by
  subst efn
  field_simp
  ring

/-- At a fixed variance ratio t, the derivative of the variance factor with respect to the group size vanishes at n = 1 + 1/t. -/
theorem variance_factor_stationary_at_one_add_inv_ratio (t : ℝ) (ht : 0 < t) (hne : 1 + 1 / t - 1 ≠ 0) :
    deriv (fun n ↦ 2 * t + n * t ^ 2 + 1 / (n - 1)) (1 + 1 / t) = 0 := by
  have hder : HasDerivAt (fun n ↦ 2 * t + n * t ^ 2 + 1 / (n - 1)) _ (1 + 1 / t) :=
    (((hasDerivAt_id' _).mul_const (t ^ 2)).const_add (2 * t)).fun_add ((hasDerivAt_const _ 1).fun_div ((hasDerivAt_id' _).sub_const 1) (by positivity))
  rw [hder.deriv]
  field_simp
  ring

/-- At the group size n = 1 + 1/t, the variance factor equals t² + 4t. -/
theorem variance_factor_value_at_stationary_size (t : ℝ) (ht : 0 < t) (hne : 1 + 1 / t - 1 ≠ 0) :
    2 * t + (1 + 1 / t) * t ^ 2 + 1 / (1 + 1 / t - 1) = t ^ 2 + 4 * t := by
  field_simp
  ring

/-- For two group sizes m and n at the same variance ratio, f(m) − f(n) = (m − n)[t² − 1/((n − 1)(m − 1))]. -/
theorem variance_factor_difference_of_two_group_sizes (t n m fn : ℝ) (ht : 0 < t) (hn : 0 < n) (hm : 0 < m) (hne : n - 1 ≠ 0)
    (hne1 : m - 1 ≠ 0) (hne2 : (n - 1) * (m - 1) ≠ 0)
    (efn : fn = 2 * t + n * t ^ 2 + 1 / (n - 1)) :
    2 * t + m * t ^ 2 + 1 / (m - 1) - fn = (m - n) * (t ^ 2 - 1 / ((n - 1) * (m - 1))) := by
  subst efn
  field_simp
  ring

/-- With an estimated mean, the estimator's variance in units of σ_E⁴ has the partial-fraction form (2/Nt)[(1 + Nt·t)²/(Nt − n) + 1/(n − 1) − Nt·t²] in the group size n. -/
theorem estimated_mean_variance_partial_fractions (t n Nt Vu : ℝ) (ht : 0 < t) (hn : 0 < n) (hNt : 0 < Nt) (hne : Nt / n - 1 ≠ 0)
    (hne1 : Nt - Nt / n ≠ 0) (hne2 : Nt - n ≠ 0) (hne3 : n - 1 ≠ 0)
    (eVu : Vu = 2 / n ^ 2 * ((1 + n * t) ^ 2 / (Nt / n - 1) + 1 / (Nt - Nt / n))) :
    Vu = 2 / Nt * ((1 + Nt * t) ^ 2 / (Nt - n) + 1 / (n - 1) - Nt * t ^ 2) := by
  subst eVu
  field_simp
  ring

/-- The film's biaxial modulus, written as c₁₁ + c₁₂ − 2c₁₂²/c₁₁ with the isotropic stiffnesses c₁₁ = Kb + 4Gb/3 and c₁₂ = Kb − 2Gb/3, equals 6·Kb·Gb/(Kb + 4Gb/3). -/
theorem biaxial_modulus_from_bulk_and_shear_moduli (Kb Gb : ℝ) (hKb : 0 < Kb) (hGb : 0 < Gb) :
    Kb + 4 * Gb / 3 + (Kb - 2 * Gb / 3) - 2 * (Kb - 2 * Gb / 3) ^ 2 / (Kb + 4 * Gb / 3) = 6 * Kb * Gb / (Kb + 4 * Gb / 3) := by
  field_simp
  ring

end GroupSizeForEstimatingABetween
